import Mathlib

/-!
# A point charge on a dielectric film under a biased metal tip

A metal tip stands a vacuum gap z above a linear dielectric film (thickness d, static dielectric constant er) on a grounded metal. A fixed charge q sits at the film surface.

For the energy, the charge's site is treated as a small conductor. u is the tip–substrate potential difference, Ph the site's potential and Qt the tip's charge. c11 is the tip's charge per unit tip potential with the site at zero potential. With the tip at zero potential, c22 is the site's charge and −c12 the tip's charge, each per unit site potential.

For the waves, the tip is a flat metal plane at zero potential. k is the wavenumber of a surface charge wave along the film, y the height above the substrate, and B stands for er·coth(k·d). Up to the factor 1/(2πε₀), k/(B·sinh(k·z) + cosh(k·z))² is the integrand over k of the z-derivative of the site's potential per unit charge.
-/

open Real

namespace APointChargeOnADielectric

/-- The field energy minus the energy Qt·u supplied by the bias source is the sum of a term in u², a cross term q·u·c12/c22 and a term q²/(2·c22). -/
theorem fixed_bias_energy_with_cross_term (u q c11 c12 c22 Ph Qt : ℝ) (hu : 0 < u) (hq : 0 < q) (hc11 : 0 < c11) (hc12 : 0 < c12)
    (hc22 : 0 < c22) (ePh : Ph = (q + c12 * u) / c22) (eQt : Qt = c11 * u - c12 * Ph) :
    (Qt * u + q * Ph) / 2 - Qt * u = (-(c11 - c12 ^ 2 / c22)) * u ^ 2 / 2 + q * u * c12 / c22 + q ^ 2 / (2 * c22) := by
  subst eQt ePh
  ring

/-- For a potential wave of unit amplitude at the film surface that vanishes at both metals, er times the potential's slope in the film minus its slope in the vacuum, both taken at the surface, is k·(er·coth(k·d) + coth(k·z)). -/
theorem displacement_jump_of_surface_wave (z k d er : ℝ) (hz : 0 < z) (hk : 0 < k) (hd : 0 < d) (her : 0 < er) :
    er * deriv (fun y ↦ sinh (k * y) / sinh (k * d)) d - deriv (fun y ↦ sinh (k * (d + z - y)) / sinh (k * z)) d = k * (er / tanh (k * d) + 1 / tanh (k * z)) := by
  have hder1 : HasDerivAt (fun y ↦ sinh (k * y) / sinh (k * d)) _ d :=
    ((hasDerivAt_id' _).const_mul k).sinh.div_const (sinh (k * d))
  have hder2 : HasDerivAt (fun y ↦ sinh (k * (d + z - y)) / sinh (k * z)) _ d :=
    (((hasDerivAt_id' _).const_sub (d + z)).const_mul k).sinh.div_const (sinh (k * z))
  rw [hder1.deriv, hder2.deriv]
  simp only [Real.sinh_eq, Real.cosh_eq, Real.tanh_eq_sinh_div_cosh]
  field_simp
  ring

/-- The derivative of k/(B·sinh(k·z) + cosh(k·z))² with respect to the gap z, at fixed k and B, is −2k²·(B·cosh(k·z) + sinh(k·z))/(B·sinh(k·z) + cosh(k·z))³. -/
theorem gap_derivative_of_wave_integrand (z k B : ℝ) (hz : 0 < z) (hk : 0 < k) (hB : 0 < B) :
    deriv (fun z ↦ k / (B * sinh (k * z) + cosh (k * z)) ^ 2) z = (-2) * k ^ 2 * (B * cosh (k * z) + sinh (k * z)) / (B * sinh (k * z) + cosh (k * z)) ^ 3 := by
  have hder : HasDerivAt (fun z ↦ k / (B * sinh (k * z) + cosh (k * z)) ^ 2) _ z :=
    (hasDerivAt_const _ k).fun_div (((((hasDerivAt_id' _).const_mul k).sinh.const_mul B).fun_add ((hasDerivAt_id' _).const_mul k).cosh).fun_pow 2) (by positivity)
  rw [hder.deriv]
  field_simp
  ring

end APointChargeOnADielectric
